import Mathlib

/-!
# Field slope and potential partition in an abrupt p-n junction

A planar, abrupt p-n junction is treated in the depletion model: both sides have uniform, fully ionised doping and the same permittivity ep, the depleted layers hold no mobile carriers, and the field vanishes outside them. The donor density on the n side is D, the acceptor density on the p side is A, and q is the elementary charge. The position x is measured from the metallurgical plane into the n side, where the depleted layer ends at x = b. The total potential drop across the junction is f, and xns and xps are the widths of the depleted n and p layers that belong to it. The potential drops across these layers are q·D·xns²/(2·ep) and q·A·xps²/(2·ep); their common factor 1/(2·ep) is cancelled in the ratio.
-/

open Real

namespace FieldSlopeAndPotentialPartitionIn

/-- On the n side, the depletion field −q·D·(b − x)/ep has the derivative q·D/ep with respect to x, which is the donor charge density divided by the permittivity. -/
theorem deriv_field_n_side_eq_charge_density_div_permittivity (x q ep D b : ℝ) (hx : 0 < x) (hq : 0 < q) (hep : 0 < ep) (hD : 0 < D) (hb : 0 < b) :
    deriv (fun x ↦ (-q) * D * (b - x) / ep) x = q * D / ep := by
  have hder : HasDerivAt (fun x ↦ (-q) * D * (b - x) / ep) _ x :=
    (((hasDerivAt_id' _).const_sub b).const_mul ((-q) * D)).div_const ep
  rw [hder.deriv]
  ring

/-- For the depletion widths at total drop f, the potential drop across the n layer divided by that across the p layer equals A/D, the inverse ratio of the dopings. -/
theorem potential_drop_ratio_eq_inverse_doping_ratio (q ep D A f xns xps : ℝ) (hq : 0 < q) (hep : 0 < ep) (hD : 0 < D) (hA : 0 < A)
    (hf : 0 < f) (exns : xns = √(2 * ep * f * A / (q * D * (A + D))))
    (exps : xps = xns * D / A) :
    q * D * xns ^ 2 / (q * A * xps ^ 2) = A / D := by
  subst exps exns
  field_simp

end FieldSlopeAndPotentialPartitionIn
